import Mathlib

/-!
# Slab model of graphite: filling fraction and dielectric constant from ε₀₀ and ε_M

Graphite in a static field along c is modelled as uniform dielectric slabs of thickness t and dielectric constant κ_s, repeated at spacing d with vacuum between them. For a local dielectric profile κ(z), the dielectric constant without local fields is ε₀₀ = ⟨κ⟩, and the one with local fields obeys 1/ε_M = ⟨1/κ⟩, where brackets average over a period.

In the theorems, As = ε₀₀ − 1 and Ms = ε_M − 1, both assumed positive; fsym is the filling fraction t/d and ksym is κ_s. For slabs, the two averages become the conditions As = fsym·(ksym − 1) and Ms/(1 + Ms) = fsym·(ksym − 1)/ksym. The expressions fsym = 1/(1 + 1/Ms − 1/As), with its denominator assumed nonzero, and ksym = As·(1 + Ms)/Ms are taken as hypotheses and are called the inferred values.
-/

open Real

namespace SlabModelOfGraphiteFillingFraction

/-- The inferred filling fraction and slab dielectric constant satisfy fsym·(ksym − 1) = As, the slab condition for ε₀₀. -/
theorem inferred_slab_reproduces_constant_without_local_fields (As Ms fsym ksym : ℝ) (hAs : 0 < As) (hMs : 0 < Ms) (hne : 1 + 1 / Ms - 1 / As ≠ 0)
    (efsym : fsym = 1 / (1 + 1 / Ms - 1 / As)) (eksym : ksym = As * (1 + Ms) / Ms) :
    fsym * (ksym - 1) = As := by
  subst eksym efsym
  grind

/-- The inferred filling fraction and slab dielectric constant satisfy fsym·(ksym − 1)/ksym = Ms/(1 + Ms), the slab condition for ε_M. -/
theorem inferred_slab_reproduces_constant_with_local_fields (As Ms fsym ksym : ℝ) (hAs : 0 < As) (hMs : 0 < Ms) (hne : 1 + 1 / Ms - 1 / As ≠ 0)
    (efsym : fsym = 1 / (1 + 1 / Ms - 1 / As)) (eksym : ksym = As * (1 + Ms) / Ms) :
    fsym * (ksym - 1) / ksym = Ms / (1 + Ms) := by
  subst eksym efsym
  grind

/-- For the inferred filling fraction, the ratio of vacuum gap to slab thickness, 1/fsym − 1, equals (As − Ms)/(As·Ms). -/
theorem inferred_gap_to_thickness_ratio (As Ms fsym : ℝ) (hAs : 0 < As) (hMs : 0 < Ms) (hne : 1 + 1 / Ms - 1 / As ≠ 0)
    (hne1 : fsym ≠ 0) (efsym : fsym = 1 / (1 + 1 / Ms - 1 / As)) :
    1 / fsym - 1 = (As - Ms) / (As * Ms) := by
  subst efsym
  field_simp
  ring

/-- The derivative of the inferred slab dielectric constant with respect to As = ε₀₀ − 1 at fixed Ms, divided by that constant, equals 1/As. -/
theorem relative_sensitivity_of_slab_constant_to_eps00 (As Ms ksym : ℝ) (hAs : 0 < As) (hMs : 0 < Ms) (eksym : ksym = As * (1 + Ms) / Ms) :
    deriv (fun As ↦ As * (1 + Ms) / Ms) As / ksym = 1 / As := by
  subst eksym
  have hder : HasDerivAt (fun As ↦ As * (1 + Ms) / Ms) _ As :=
    ((hasDerivAt_id' _).mul_const (1 + Ms)).div_const Ms
  rw [hder.deriv]
  field_simp

end SlabModelOfGraphiteFillingFraction
